import Mathlib

/-!
# Slip flow around a free ion in a polar liquid with lagging polarisation

A free spherical ion of radius R and charge q sits in a polar liquid of viscosity visc and relative static permittivity ε_s. In a slowly changing uniform field, the liquid's polarisation differs from its equilibrium value by a uniform amount S along z. K is the product qS/(4π ε_vac ε_s), taken as positive, with ε_vac the vacuum permittivity.

The liquid slips at the ion and is at rest far away. Its Stokes flow is taken as u_r = (a/r + b/r³) cos th and u_θ = −½(a/r − b/r³) sin th, where r is the distance from the ion's centre and th the polar angle from z. The coefficients are a = K/(2 visc) and b = −K R²/(6 visc), called a1 and b1 where they appear by name.
-/

open Real

namespace SlipFlowAroundAFreeIon

/-- At the ion's surface, r = R, the viscous shear stress (the rθ component) of the flow is K sin th/(2R²). -/
theorem viscous_shear_stress_at_ion_surface (R K visc th : ℝ) (hR : 0 < R) (hK : 0 < K) (hvisc : 0 < visc) (hth : 0 < th) :
    visc * (R * deriv (fun r ↦ (-(K / (2 * visc) / (2 * r) - (-K) * R ^ 2 / (6 * visc) / (2 * r ^ 3))) * sin th / r) R + deriv (fun th ↦ (K / (2 * visc) / R + (-K) * R ^ 2 / (6 * visc) / R ^ 3) * cos th) th / R) = K * sin th / (2 * R ^ 2) := by
  have hder1 : HasDerivAt (fun r ↦ (-(K / (2 * visc) / (2 * r) - (-K) * R ^ 2 / (6 * visc) / (2 * r ^ 3))) * sin th / r) _ R :=
    ((((hasDerivAt_const _ (K / (2 * visc))).fun_div ((hasDerivAt_id' _).const_mul 2) (by positivity)).fun_sub ((hasDerivAt_const _ ((-K) * R ^ 2 / (6 * visc))).fun_div (((hasDerivAt_id' _).fun_pow 3).const_mul 2) (by positivity))).fun_neg.mul_const (sin th)).fun_div (hasDerivAt_id' _) (by positivity)
  have hder2 : HasDerivAt (fun th ↦ (K / (2 * visc) / R + (-K) * R ^ 2 / (6 * visc) / R ^ 3) * cos th) _ th :=
    (hasDerivAt_id' _).cos.const_mul (K / (2 * visc) / R + (-K) * R ^ 2 / (6 * visc) / R ^ 3)
  rw [hder1.deriv, hder2.deriv]
  field_simp
  ring

/-- The ion's drift velocity a1/R + b1/R³, multiplied by the Stokes friction coefficient for slip, 4π visc R, equals 4πK/3. -/
theorem slip_friction_times_drift_velocity (R K visc a1 b1 : ℝ) (hR : 0 < R) (hK : 0 < K) (hvisc : 0 < visc)
    (ea1 : a1 = K / (2 * visc)) (eb1 : b1 = (-K) * R ^ 2 / (6 * visc)) :
    4 * π * visc * R * (a1 / R + b1 / R ^ 3) = 4 * π * K / 3 := by
  subst eb1 ea1
  field_simp
  ring

end SlipFlowAroundAFreeIon
